import Mathlib

/-!
# Stress in silicon under a periodic array of mask windows

A thin stressed mask on silicon has an infinite array of long parallel windows, width 2g, pitch P. The silicon is a homogeneous, isotropic, linear elastic half-space in plane strain. Each mask edge exerts a tangential line force F per unit length, directed away from its window. A force F along +x gives Flamant's stress σ_xx = −(2F/π)x³/(x² + z²)² at lateral offset x and depth z; tension is positive. Stresses are evaluated at or below one window's centre.

In the first two theorems, lengths are in units of P and stresses in units of F/P: t = g/P, z is the depth, and n is a neighbouring window's centre position.

In the third, th = πg/P and u = 2π·depth/P. Sred is the auxiliary sum (4F/π)Σ a/(a² + depth²) over a = g + kP, k any integer, and prof is the array's σ_xx, both in units of 4F/P.
-/

open Real

namespace StressInSiliconUnderAPeriodic

/-- The Flamant stresses of the two opposite edge forces of the window centred at n add up to −(4/π)t/(n² − t²) at the surface point x = 0. -/
theorem neighbour_window_surface_stress (t n : ℝ) (ht : 0 < t) (hn : 0 < n) (hne : (((-n) - t) ^ 2 + 0 ^ 2) ^ 2 ≠ 0)
    (hne1 : (((-n) + t) ^ 2 + 0 ^ 2) ^ 2 ≠ 0) (hne2 : n ^ 2 - t ^ 2 ≠ 0) :
    (-2) / π * ((-n) - t) ^ 3 / (((-n) - t) ^ 2 + 0 ^ 2) ^ 2 - (-2) / π * ((-n) + t) ^ 3 / (((-n) + t) ^ 2 + 0 ^ 2) ^ 2 = (-4) / π * t / (n ^ 2 - t ^ 2) := by
  grind

/-- At depth z under the centre of a window, the Flamant stresses of its own two edge forces add up to (4/π)t³/(t² + z²)². -/
theorem isolated_window_stress_at_depth (z t : ℝ) (hz : 0 < z) (ht : 0 < t) (hne : (((-0) - t) ^ 2 + z ^ 2) ^ 2 ≠ 0)
    (hne1 : (((-0) + t) ^ 2 + z ^ 2) ^ 2 ≠ 0) :
    (-2) / π * ((-0) - t) ^ 3 / (((-0) - t) ^ 2 + z ^ 2) ^ 2 - (-2) / π * ((-0) + t) ^ 3 / (((-0) + t) ^ 2 + z ^ 2) ^ 2 = 4 / π * t ^ 3 / (t ^ 2 + z ^ 2) ^ 2 := by
  ring

/-- Applying 1 + (u/2)d/du to the closed form Sred = sin(2th)/(cosh u − cos(2th)) gives the depth profile prof = sin(2th)[cosh u − cos(2th) − (u/2) sinh u]/(cosh u − cos(2th))². -/
theorem array_depth_profile_from_auxiliary_sum (th u Sred prof : ℝ) (hth : 0 < th) (hu : 0 < u) (hne : cosh u - cos (2 * th) ≠ 0)
    (hne1 : (cosh u - cos (2 * th)) ^ 2 ≠ 0)
    (eSred : Sred = sin (2 * th) / (cosh u - cos (2 * th)))
    (eprof : prof = sin (2 * th) * (cosh u - cos (2 * th) - u / 2 * sinh u) / (cosh u - cos (2 * th)) ^ 2) :
    Sred + u / 2 * deriv (fun u ↦ sin (2 * th) / (cosh u - cos (2 * th))) u = prof := by
  subst eprof eSred
  have hder : HasDerivAt (fun u ↦ sin (2 * th) / (cosh u - cos (2 * th))) _ u :=
    (hasDerivAt_const _ (sin (2 * th))).fun_div ((hasDerivAt_id' _).cosh.sub_const (cos (2 * th))) hne
  rw [hder.deriv]
  field_simp
  ring

end StressInSiliconUnderAPeriodic
